import Mathlib

/-!
# Nuclear motion and the orbital g factor: centre-of-mass coordinates and mass-ratio identities

A nonrelativistic atom in a uniform magnetic field has a nucleus of mass MM and charge Zs·e, and Ns electrons of mass mm. Its orbital moment is taken as μ = −(μ_B/ħ)[L − κ (Σrᵢ)×(Σpᵢ)], with κ = mm/(MM + Ns·mm)·(1 + Zs·mm/MM). Here rᵢ are electron positions relative to the nucleus, pᵢ their conjugate momenta, L = Σrᵢ×pᵢ and μ_B = eħ/(2·mm). The orbital g factor is defined by μ = −g_L μ_B L/ħ.

For two electrons, xa, xb and xc are the x coordinates of the nucleus and the two electrons, Mt is the total mass and Rx the centre-of-mass x coordinate. The electrons' x coordinates relative to the nucleus are r1x and r2x, with sum sx; rho0x and rho1x express those of the nucleus and first electron relative to the centre of mass. For hydrogen, Mo = MM + mm is the total mass.
-/

open Real

namespace NuclearMotionAndTheOrbitalG

/-- In a two-electron atom, the x coordinate of the nucleus relative to the centre of mass is −(mm/Mt)·sx, where sx is the sum of the electrons' x coordinates relative to the nucleus. -/
theorem nucleus_position_relative_to_centre_of_mass (mm MM xa xb xc Mt Rx r1x r2x sx rho0x : ℝ) (hmm : 0 < mm) (hMM : 0 < MM)
    (eMt : Mt = MM + 2 * mm) (eRx : Rx = (MM * xa + mm * (xb + xc)) / Mt)
    (er1x : r1x = xb - xa) (er2x : r2x = xc - xa) (esx : sx = r1x + r2x)
    (erho0x : rho0x = (-mm) * sx / Mt) :
    xa - Rx = rho0x := by
  subst erho0x esx er2x er1x eRx eMt
  field_simp
  ring

/-- In a two-electron atom, the x coordinate of the first electron relative to the centre of mass is its x coordinate relative to the nucleus, r1x, minus (mm/Mt)·sx. -/
theorem electron_position_relative_to_centre_of_mass (mm MM xa xb xc Mt Rx r1x r2x sx rho1x : ℝ) (hmm : 0 < mm) (hMM : 0 < MM)
    (eMt : Mt = MM + 2 * mm) (eRx : Rx = (MM * xa + mm * (xb + xc)) / Mt)
    (er1x : r1x = xb - xa) (er2x : r2x = xc - xa) (esx : sx = r1x + r2x)
    (erho1x : rho1x = r1x - mm * sx / Mt) :
    xb - Rx = rho1x := by
  subst erho1x esx er2x er1x eRx eMt
  field_simp
  ring

/-- The coefficient κ in the orbital moment equals the mass ratio mm/MM times 1 + (Zs − Ns)·mm/(MM + Ns·mm), where Zs − Ns is the net charge in units of e. -/
theorem moment_coefficient_in_terms_of_net_charge (mm MM Zs Ns : ℝ) (hmm : 0 < mm) (hMM : 0 < MM) (hZs : 0 < Zs) (hNs : 0 < Ns) :
    mm / (MM + Ns * mm) * (1 + Zs * mm / MM) = mm / MM * (1 + (Zs - Ns) * mm / (MM + Ns * mm)) := by
  field_simp
  ring

/-- The electron part MM/Mo and the nuclear part −mm²/(MM·Mo) of hydrogen's orbital g factor add up to exactly 1 − mm/MM. -/
theorem hydrogen_g_factor_parts_sum_to_one_minus_mass_ratio (mm MM Mo : ℝ) (hmm : 0 < mm) (hMM : 0 < MM) (eMo : Mo = MM + mm) :
    MM / Mo - mm ^ 2 / (MM * Mo) = 1 - mm / MM := by
  subst eMo
  field_simp
  ring

end NuclearMotionAndTheOrbitalG
